import Mathlib

/-!
# Fourth-order spin couplings of the half-filled Hubbard model on the square lattice

The half-filled Hubbard model has hopping amplitude ts > 0 and on-site repulsion Us > 0, with gs = ts⁴/Us³. Take a periodic square lattice with even sides of at least six sites. To fourth order in small ts/Us, the low-lying levels follow a spin Hamiltonian (ħ = 1). It has a constant energy per site E0lat, couplings J1lat, J2lat, J3lat multiplying Sᵢ·Sⱼ for first, second and third neighbours, and a ring-exchange coupling 80·gs multiplying (S₁·S₂)(S₃·S₄) + (S₁·S₄)(S₂·S₃) − (S₁·S₃)(S₂·S₄) on each plaquette. Each pair and plaquette is counted once. The contributions of single bonds, two-bond paths and plaquettes to these coefficients are taken as hypotheses; the theorems add them up. There are two pairs of each kind and one plaquette per site. In a fully polarised state Sᵢ·Sⱼ equals 1/4 and the ring operator equals 1/16.
-/

open Real

namespace FourthOrderSpinCouplingsOfThe

/-- The contribution 4·ts²/Us − 16·gs of the bond and −4·gs from each of two plaquettes add up to the nearest-neighbour coupling J1lat = 4·ts²/Us − 24·ts⁴/Us³. -/
theorem nearest_neighbour_coupling_from_bond_and_plaquettes (ts Us gs J1lat : ℝ) (hts : 0 < ts) (hUs : 0 < Us) (egs : gs = ts ^ 4 / Us ^ 3)
    (eJ1lat : J1lat = 4 * ts ^ 2 / Us - 16 * gs - 2 * 4 * gs) :
    J1lat = 4 * ts ^ 2 / Us - 24 * ts ^ 4 / Us ^ 3 := by
  subst eJ1lat egs
  ring

/-- Two bonds contributing −ts²/Us + 4·gs each, six paths contributing −gs each and one plaquette contributing gs add up to the constant energy per site E0lat = −2·ts²/Us + 3·gs. -/
theorem constant_energy_per_site_from_cluster_sum (ts Us gs E0lat : ℝ) (hts : 0 < ts) (hUs : 0 < Us) (egs : gs = ts ^ 4 / Us ^ 3)
    (eE0lat : E0lat = 2 * ((-ts ^ 2) / Us + 4 * gs) - 6 * gs + gs) :
    E0lat = (-2) * ts ^ 2 / Us + 3 * gs := by
  subst eE0lat egs
  ring

/-- With the coefficients given by their bond, path and plaquette sums, the exchange energy per site of a fully polarised state, (J1lat + J2lat + J3lat)/2 + 80·gs/16, equals −E0lat and so cancels the constant. -/
theorem polarised_exchange_energy_cancels_constant (ts Us gs E0lat J1lat J2lat J3lat : ℝ) (hts : 0 < ts) (hUs : 0 < Us)
    (egs : gs = ts ^ 4 / Us ^ 3)
    (eE0lat : E0lat = 2 * ((-ts ^ 2) / Us + 4 * gs) - 6 * gs + gs)
    (eJ1lat : J1lat = 4 * ts ^ 2 / Us - 16 * gs - 2 * 4 * gs)
    (eJ2lat : J2lat = 2 * 4 * gs - 4 * gs) (eJ3lat : J3lat = 4 * gs) :
    (J1lat + J2lat + J3lat) / 2 + 80 * gs / 16 = -E0lat := by
  subst eJ3lat eJ2lat eJ1lat eE0lat egs
  ring

end FourthOrderSpinCouplingsOfThe
